import Mathlib

/-!
# Band gap of a cubic semiconductor under hydrostatic pressure

A cubic semiconductor is under hydrostatic pressure p at fixed temperature. Its volume is V, with the value V₀ at zero pressure. Two premises are made: the direct gap is linear in ln(V/V₀), with slope a = dE_g/d ln(V/V₀), and the bulk modulus at pressure p is k + n·p (Murnaghan). Here k is the isothermal bulk modulus at zero pressure and n is its constant pressure derivative. Then ln(V/V₀) = −ln(1 + n·p/k)/n, and a times this is the change of the gap from its zero-pressure value.

The dimensionless pressure is x = n·p/k. The tangent to the gap curve at zero pressure minus the gap itself is (−a/n)·(x − ln(1 + x)).
-/

open Real

namespace BandGapOfACubicSemiconductor

/-- At positive pressure p, the derivative of the gap change with respect to pressure is −a/(k + n·p), that is, −a divided by the bulk modulus at that pressure. -/
theorem deriv_gap_shift_wrt_pressure (k n p a : ℝ) (hk : 0 < k) (hn : 0 < n) (hp : 0 < p) :
    deriv (fun p ↦ a * ((-log (1 + n * p / k)) / n)) p = (-a) / (k + n * p) := by
  have hder : HasDerivAt (fun p ↦ a * ((-log (1 + n * p / k)) / n)) _ p :=
    ((((((hasDerivAt_id' _).const_mul n).div_const k).const_add 1).log (by positivity)).fun_neg.div_const n).const_mul a
  rw [hder.deriv]
  field_simp

/-- The difference between the zero-pressure tangent and the gap, in units of −a/n, is x − ln(1 + x). Its derivative with respect to the dimensionless pressure x is x/(1 + x) for x > 0. -/
theorem deriv_tangent_minus_gap_wrt_reduced_pressure (x : ℝ) (hx : 0 < x) :
    deriv (fun x ↦ x - log (1 + x)) x = x / (1 + x) := by
  have hder : HasDerivAt (fun x ↦ x - log (1 + x)) _ x :=
    (hasDerivAt_id' _).fun_sub (((hasDerivAt_id' _).const_add 1).log (by positivity))
  rw [hder.deriv]
  field_simp
  ring

end BandGapOfACubicSemiconductor
